import Mathlib

/-!
# Interaction energy of the electron gas: structure factor and exchange hole

Np electrons and a uniform neutralising background fill a periodic box of volume Om. For a homogeneous, isotropic state in the thermodynamic limit, the Coulomb energy per electron is ½∫dᵈq/(2π)ᵈ v(q)[S(q)−1]. Here q is the wave number, S the static structure factor, and v(q) equals 4πe²/q² in three dimensions and 2πe²/q in two. At q=0 screening gives a finite coefficient v₀.

For the unpolarised three-dimensional ideal Fermi gas in its ground state, k is the Fermi wave number and S=3x/2−x³/2 for x=q/(2k)<1. The variable y is k times the electron separation; sj0 and sj1 are the spherical Bessel functions j₀(y)=sin(y)/y and j₁(y)=(sin(y)−y·cos(y))/y². Within a given radius, the exchange hole's energy and number of missing electrons are proportional to ∫j₁²/y dy and ∫j₁² dy, respectively. The theorems are algebra and calculus steps in evaluating these quantities.
-/

open Real

namespace InteractionEnergyOfTheElectronGas

/-- In three dimensions, half the product of the radial weight 4πq²/(2π)³ and the Coulomb coefficient 4π/q² (with e² factored out) equals 1/π for every q > 0. -/
theorem energy_prefactor_three_dimensions (q : ℝ) (hq : 0 < q) :
    1 / 2 * (4 * π * q ^ 2 / (2 * π) ^ 3) * (4 * π / q ^ 2) = 1 / π := by
  field_simp
  ring

/-- In two dimensions, half the product of the radial weight 2πq/(2π)² and the Coulomb coefficient 2π/q (with e² factored out) equals 1/2 for every q > 0. -/
theorem energy_prefactor_two_dimensions (q : ℝ) (hq : 0 < q) :
    1 / 2 * (2 * π * q / (2 * π) ^ 2) * (2 * π / q) = 1 / 2 := by
  field_simp

/-- With x = q/(2k), the polynomial 3x/2 − x³/2 of the three-dimensional ideal-gas structure factor equals 3q/(4k) − q³/(16k³). -/
theorem ideal_structure_factor_polynomial_in_wave_number (q k : ℝ) (hq : 0 < q) (hk : 0 < k) :
    3 * (q / (2 * k)) / 2 - (q / (2 * k)) ^ 3 / 2 = 3 * q / (4 * k) - q ^ 3 / (16 * k ^ 3) := by
  ring

/-- For y > 0, the derivative of the spherical Bessel function j₀ with respect to y is −j₁. -/
theorem deriv_spherical_bessel_j0 (y sj1 : ℝ) (hy : 0 < y) (esj1 : sj1 = (sin y - y * cos y) / y ^ 2) :
    deriv (fun y ↦ sin y / y) y = -sj1 := by
  subst esj1
  have hder : HasDerivAt (fun y ↦ sin y / y) _ y :=
    (hasDerivAt_id' _).sin.fun_div (hasDerivAt_id' _) (by positivity)
  rw [hder.deriv]
  ring

/-- For y > 0, the derivative of the spherical Bessel function j₁ with respect to y is j₀ − 2j₁/y. -/
theorem deriv_spherical_bessel_j1 (y sj0 sj1 : ℝ) (hy : 0 < y) (esj0 : sj0 = sin y / y)
    (esj1 : sj1 = (sin y - y * cos y) / y ^ 2) :
    deriv (fun y ↦ (sin y - y * cos y) / y ^ 2) y = sj0 - 2 * sj1 / y := by
  subst esj1 esj0
  have hder : HasDerivAt (fun y ↦ (sin y - y * cos y) / y ^ 2) _ y :=
    ((hasDerivAt_id' _).sin.fun_sub ((hasDerivAt_id' _).fun_mul (hasDerivAt_id' _).cos)).fun_div ((hasDerivAt_id' _).fun_pow 2) (by positivity)
  rw [hder.deriv]
  field_simp
  ring

/-- For y > 0, the derivative of j₀² + j₁² with respect to y is −4j₁²/y, that is, −4 times the integrand j₁²/y of the exchange hole's energy. -/
theorem deriv_sum_of_bessel_squares (y sj1 : ℝ) (hy : 0 < y) (esj1 : sj1 = (sin y - y * cos y) / y ^ 2) :
    deriv (fun y ↦ (sin y / y) ^ 2 + ((sin y - y * cos y) / y ^ 2) ^ 2) y = (-4) * sj1 ^ 2 / y := by
  subst esj1
  have hder : HasDerivAt (fun y ↦ (sin y / y) ^ 2 + ((sin y - y * cos y) / y ^ 2) ^ 2) _ y :=
    (((hasDerivAt_id' _).sin.fun_div (hasDerivAt_id' _) (by positivity)).fun_pow 2).fun_add ((((hasDerivAt_id' _).sin.fun_sub ((hasDerivAt_id' _).fun_mul (hasDerivAt_id' _).cos)).fun_div ((hasDerivAt_id' _).fun_pow 2) (by positivity)).fun_pow 2)
  rw [hder.deriv]
  grind

/-- For y > 0, the derivative of y(j₀² + j₁²) with respect to y is j₀² − 3j₁². -/
theorem deriv_y_times_sum_of_bessel_squares (y sj0 sj1 : ℝ) (hy : 0 < y) (esj0 : sj0 = sin y / y)
    (esj1 : sj1 = (sin y - y * cos y) / y ^ 2) :
    deriv (fun y ↦ y * ((sin y / y) ^ 2 + ((sin y - y * cos y) / y ^ 2) ^ 2)) y = sj0 ^ 2 - 3 * sj1 ^ 2 := by
  subst esj1 esj0
  have hder : HasDerivAt (fun y ↦ y * ((sin y / y) ^ 2 + ((sin y - y * cos y) / y ^ 2) ^ 2)) _ y :=
    (hasDerivAt_id' _).fun_mul ((((hasDerivAt_id' _).sin.fun_div (hasDerivAt_id' _) (by positivity)).fun_pow 2).fun_add ((((hasDerivAt_id' _).sin.fun_sub ((hasDerivAt_id' _).fun_mul (hasDerivAt_id' _).cos)).fun_div ((hasDerivAt_id' _).fun_pow 2) (by positivity)).fun_pow 2))
  rw [hder.deriv]
  grind

end InteractionEnergyOfTheElectronGas
